import Mathlib

/-!
# Dopant evaporation through a thin static oxide: Laplace-space steps toward the first correction to the quasi-steady solution

A dopant leaves semi-infinite silicon (diffusivity D, initially uniform concentration C_b) through a static, initially empty oxide (thickness x_o, diffusivity D_o). Fick's law holds, the outer surface is dopant-free, and the interface is in equilibrium with segregation coefficient m (silicon side over oxide side).

With h = D_o/(m·x_o), p is the Laplace variable of the scaled time h²t/D, and z = √(p·D_o/(m²D)). The position xi runs from 0 (outer surface) to 1 (interface). The transformed oxide profile, normalized to 1 at the interface, is sinh(z·xi)/sinh z. The factor Gz = z·coth z multiplies h in the transformed interface flux. Gs is this factor as an independent variable; Gs = 1 is the quasi-steady approximation. qG is the transform of the dose lost from the silicon, in units of C_b·D/h; uG is the transform of the silicon-side interface concentration, in units of C_b.
-/

open Real

namespace DopantEvaporationThroughAThinStatic

/-- For z > 0, the normalized oxide profile sinh(z·xi)/sinh z has slope Gz = z·coth z at the interface, xi = 1. -/
theorem oxide_profile_slope_at_interface (z Gz : ℝ) (hz : 0 < z) (eGz : Gz = z * cosh z / sinh z) :
    deriv (fun xi ↦ sinh (z * xi) / sinh z) 1 = Gz := by
  subst eGz
  have hder : HasDerivAt (fun xi ↦ sinh (z * xi) / sinh z) _ 1 :=
    ((hasDerivAt_id' _).const_mul z).sinh.div_const (sinh z)
  rw [hder.deriv]
  ring

/-- For z > 0, the normalized oxide profile sinh(z·xi)/sinh z has slope z/sinh z at the outer surface, xi = 0. -/
theorem oxide_profile_slope_at_outer_surface (z : ℝ) (hz : 0 < z) :
    deriv (fun xi ↦ sinh (z * xi) / sinh z) 0 = z / sinh z := by
  have hder : HasDerivAt (fun xi ↦ sinh (z * xi) / sinh z) _ 0 :=
    ((hasDerivAt_id' _).const_mul z).sinh.div_const (sinh z)
  rw [hder.deriv]
  norm_num

/-- For p > 0 and Gs > 0, the transformed lost dose qG = Gs/((√p)³·(√p + Gs)) and the transformed interface concentration uG = 1/(√p·(√p + Gs)) satisfy the interface flux relation p·qG = Gs·uG. -/
theorem lost_dose_and_interface_concentration_satisfy_flux_relation (p Gs qG uG : ℝ) (hp : 0 < p) (hGs : 0 < Gs) (eqG : qG = Gs / ((√p) ^ 3 * (√p + Gs)))
    (euG : uG = 1 / (√p * (√p + Gs))) :
    p * qG = Gs * uG := by
  subst euG eqG
  grind

/-- For p > 0, the derivative of the transformed lost dose Gs/((√p)³·(√p + Gs)) with respect to Gs, at the quasi-steady value Gs = 1, is 1/(p·(√p + 1)²). -/
theorem lost_dose_derivative_in_transfer_factor_at_quasi_steady_value (p : ℝ) (hp : 0 < p) :
    deriv (fun Gs ↦ Gs / ((√p) ^ 3 * (√p + Gs))) 1 = 1 / (p * (√p + 1) ^ 2) := by
  have hder : HasDerivAt (fun Gs ↦ Gs / ((√p) ^ 3 * (√p + Gs))) _ 1 :=
    (hasDerivAt_id' _).fun_div (((hasDerivAt_id' _).const_add (√p)).const_mul ((√p) ^ 3)) (by positivity)
  rw [hder.deriv]
  grind

end DopantEvaporationThroughAThinStatic
